import Mathlib

/-!
# Gaussian bound on the zero-point energy of a bridging oxygen atom

An oxygen atom of mass m (mv) vibrates across a straight metal–oxygen–metal link. The fixed metal atoms are 2a apart (av is the half-distance a). Each bond is a spring of stiffness k (kv) and natural length ℓ (lv). Through fourth order in the displacement u, H = p²/(2m) + Ku²/2 + Bu⁴, with K = 2k(1 − ℓ/a) (Ka) and B = kℓ/(4a³) (Ba). Kv and Bv are K and B treated as independent coefficients; hb is ħ.

A Gaussian trial state with mean-square displacement s (sv) gives the variational energy E(s) = ħ²/(8ms) + Ks/2 + 3Bs², stationary when Ks² + 12Bs³ = ħ²/(4m). These expressions are taken as premises. mstar is the mass for which the given s satisfies this condition, and etas is the quartic share of the effective stiffness, η = 12Bs/(K + 12Bs).
-/

open Real

namespace GaussianBoundOnTheZeroPoint

/-- For positive K and B, when the mass m and the mean-square displacement s satisfy the stationarity condition, the Gaussian energy equals (4 − η)ħΩ/8, where Ω = ħ/(2ms). -/
theorem stationary_gaussian_energy_in_terms_of_quartic_share (sv Kv Bv hb etas mstar : ℝ) (hsv : 0 < sv) (hKv : 0 < Kv) (hBv : 0 < Bv) (hhb : 0 < hb)
    (eetas : etas = 12 * Bv * sv / (Kv + 12 * Bv * sv))
    (emstar : mstar = hb ^ 2 / (4 * (Kv * sv ^ 2 + 12 * Bv * sv ^ 3))) :
    hb ^ 2 / (8 * mstar * sv) + Kv * sv / 2 + 3 * Bv * sv ^ 2 = (4 - etas) * hb * (hb / (2 * mstar * sv)) / 8 := by
  subst emstar eetas
  field_simp
  ring

/-- At fixed k and ℓ, the harmonic stiffness K = 2k(1 − ℓ/a) satisfies a(a − ℓ) dK/da = Kℓ. -/
theorem harmonic_stiffness_response_to_stretch (av lv kv Ka : ℝ) (hav : 0 < av) (hlv : 0 < lv) (hkv : 0 < kv)
    (eKa : Ka = 2 * kv * (1 - lv / av)) :
    av * deriv (fun av ↦ 2 * kv * (1 - lv / av)) av * (av - lv) = Ka * lv := by
  subst eKa
  have hder : HasDerivAt (fun av ↦ 2 * kv * (1 - lv / av)) _ av :=
    (((hasDerivAt_const _ lv).fun_div (hasDerivAt_id' _) (by positivity)).const_sub 1).const_mul (2 * kv)
  rw [hder.deriv]
  field_simp
  ring

/-- At fixed k and ℓ, the quartic coefficient B = kℓ/(4a³) has the logarithmic derivative (a/B) dB/da = −3. -/
theorem quartic_coefficient_stretch_exponent_eq_neg_three (av lv kv Ba : ℝ) (hav : 0 < av) (hlv : 0 < lv) (hkv : 0 < kv)
    (eBa : Ba = kv * lv / (4 * av ^ 3)) :
    av * deriv (fun av ↦ kv * lv / (4 * av ^ 3)) av / Ba = -3 := by
  subst eBa
  have hder : HasDerivAt (fun av ↦ kv * lv / (4 * av ^ 3)) _ av :=
    (hasDerivAt_const _ (kv * lv)).fun_div (((hasDerivAt_id' _).fun_pow 3).const_mul 4) (by positivity)
  rw [hder.deriv]
  field_simp
  ring

/-- At fixed s, m, k and ℓ, the derivative of the Gaussian energy with respect to the half-distance a is (kℓs/a²)[1 − 9s/(4a²)]. -/
theorem gaussian_energy_stretch_derivative_at_fixed_width (sv av lv kv mv hb : ℝ) (hsv : 0 < sv) (hav : 0 < av) (hlv : 0 < lv) (hkv : 0 < kv)
    (hmv : 0 < mv) (hhb : 0 < hb) :
    deriv (fun av ↦ hb ^ 2 / (8 * mv * sv) + 2 * kv * (1 - lv / av) * sv / 2 + 3 * (kv * lv / (4 * av ^ 3)) * sv ^ 2) av = kv * lv * sv / av ^ 2 * (1 - 9 * sv / (4 * av ^ 2)) := by
  have hder : HasDerivAt (fun av ↦ hb ^ 2 / (8 * mv * sv) + 2 * kv * (1 - lv / av) * sv / 2 + 3 * (kv * lv / (4 * av ^ 3)) * sv ^ 2) _ av :=
    (((((((hasDerivAt_const _ lv).fun_div (hasDerivAt_id' _) (by positivity)).const_sub 1).const_mul (2 * kv)).mul_const sv).div_const 2).const_add (hb ^ 2 / (8 * mv * sv))).fun_add ((((hasDerivAt_const _ (kv * lv)).fun_div (((hasDerivAt_id' _).fun_pow 3).const_mul 4) (by positivity)).const_mul 3).mul_const (sv ^ 2))
  rw [hder.deriv]
  field_simp
  ring

end GaussianBoundOnTheZeroPoint
